import Mathlib

/-!
# Lieb maximisation at the degenerate 2s²–2p² level of Be-like ions

Four electrons in the potential −Z/r, with repulsion λV, have degenerate ¹S ground states |s⟩ (1s²2s²) and |p⟩ (1s²2p²) at λ = 0. In atomic units, a = ⟨s|V|s⟩, b = ⟨p|V|p⟩ and g = −⟨s|V|p⟩, all positive. A change of potential raises 2p relative to 2s by λx. Up to a common shift, the first-order matrix (coefficient of λ) has diagonal elements a and b + 2x and off-diagonal element −g. Its lower eigenvalue is

e(x) = (a + b)/2 + x − R, where R = √[((b − a)/2 + x)² + g²],

and e′(x)/2 is the 2p² weight of its eigenvector. For a target density with 2p² weight w, 0 < w < 1, the first-order Lieb maximisation maximises e(x) − 2wx, provided no other term lies lower. The maximising splitting is taken as given:

xopt = −(b − a)/2 + g(1 − 2w)/(2√[w(1 − w)]).
-/

open Real

namespace LiebMaximisationAtTheDegenerateS

/-- At the splitting x = xopt, the radicand R² = ((b − a)/2 + x)² + g² of the lower ¹S eigenvalue equals g²/(4w(1 − w)). -/
theorem radicand_at_optimal_splitting (a b g w xopt : ℝ) (ha : 0 < a) (hb : 0 < b) (hg : 0 < g) (hw : 0 < w)
    (hne : 2 * √(w * (1 - w)) ≠ 0) (hne1 : 4 * w * (1 - w) ≠ 0)
    (exopt : xopt = (-(b - a)) / 2 + g * (1 - 2 * w) / (2 * √(w * (1 - w)))) :
    ((b - a) / 2 + xopt) ^ 2 + g ^ 2 = g ^ 2 / (4 * w * (1 - w)) := by
  subst exopt
  grind

/-- At x = −(b − a)/2, where the two diagonal elements coincide, half the derivative of the lower eigenvalue e with respect to x, which is the 2p² weight, equals 1/2. -/
theorem half_eigenvalue_slope_eq_half_at_equal_diagonals (a b g : ℝ) (ha : 0 < a) (hb : 0 < b) (hg : 0 < g) :
    deriv (fun x ↦ (a + b) / 2 + x - √(((b - a) / 2 + x) ^ 2 + g ^ 2)) ((-(b - a)) / 2) / 2 = 1 / 2 := by
  have hder : HasDerivAt (fun x ↦ (a + b) / 2 + x - √(((b - a) / 2 + x) ^ 2 + g ^ 2)) _ ((-(b - a)) / 2) :=
    ((hasDerivAt_id' _).const_add ((a + b) / 2)).fun_sub (((((hasDerivAt_id' _).const_add ((b - a) / 2)).fun_pow 2).add_const (g ^ 2)).sqrt (by positivity))
  rw [hder.deriv]
  ring

end LiebMaximisationAtTheDegenerateS
